import Mathlib

/-!
# Field and polarisation in a uniformly polarised ferroelectric

A ferroelectric is uniformly polarised along a fixed polar axis, at constant temperature and stress and with no transverse polarisation. Its free energy density is g = ½αP² + ¼βP⁴ + (1/6)γP⁶ − EP, with polarisation P and macroscopic field E along the axis. Stationary states obey E = αP + βP³ + γP⁵.

In the fourth-order model (γ = 0, α < 0, β > 0), kk is −α, bb is β and ps24 is the spontaneous polarisation. In the sixth-order model, br is β, of either sign, and gg is γ > 0. There al is α fixed by dE/dP = 0 at P, and al2 is α fixed by E = 0 at the positive polarisation pz. The field E at P is field246.
-/

open Real

namespace FieldAndPolarisationInAUniformly

/-- In the fourth-order model, the equation of state gives zero field at the polarisation √(kk/bb). -/
theorem field_zero_at_fourth_order_spontaneous_polarisation (kk bb ps24 : ℝ) (hkk : 0 < kk) (hbb : 0 < bb) (eps24 : ps24 = √(kk / bb)) :
    (-kk) * ps24 + bb * ps24 ^ 3 = 0 := by
  subst eps24
  grind

/-- In the sixth-order model, if the slope dE/dP vanishes at a polarisation P > 0, then −E at this polarisation equals 2P³(β + 2γP²). -/
theorem reversed_field_where_slope_vanishes (P gg br al : ℝ) (hP : 0 < P) (hgg : 0 < gg)
    (eal : al = (-3) * br * P ^ 2 - 5 * gg * P ^ 4) :
    -(al * P + br * P ^ 3 + gg * P ^ 5) = 2 * P ^ 3 * (br + 2 * gg * P ^ 2) := by
  subst eal
  ring

/-- If the field of the sixth-order model vanishes at the polarisation pz, then the field at P is P(P² − pz²)[β + γ(P² + pz²)]. -/
theorem field_factorises_with_zero_field_polarisation (P gg pz br al2 field246 : ℝ) (hP : 0 < P) (hgg : 0 < gg) (hpz : 0 < pz)
    (eal2 : al2 = (-br) * pz ^ 2 - gg * pz ^ 4)
    (efield246 : field246 = al2 * P + br * P ^ 3 + gg * P ^ 5) :
    field246 = P * (P ^ 2 - pz ^ 2) * (br + gg * (P ^ 2 + pz ^ 2)) := by
  subst efield246 eal2
  ring

/-- In the sixth-order model with zero field at pz, the derivative of the field with respect to polarisation at pz is 2pz²(β + 2γpz²). -/
theorem field_slope_at_zero_field_polarisation (gg pz br : ℝ) (hgg : 0 < gg) (hpz : 0 < pz) :
    deriv (fun P ↦ ((-br) * pz ^ 2 - gg * pz ^ 4) * P + br * P ^ 3 + gg * P ^ 5) pz = 2 * pz ^ 2 * (br + 2 * gg * pz ^ 2) := by
  have hder : HasDerivAt (fun P ↦ ((-br) * pz ^ 2 - gg * pz ^ 4) * P + br * P ^ 3 + gg * P ^ 5) _ pz :=
    (((hasDerivAt_id' _).const_mul ((-br) * pz ^ 2 - gg * pz ^ 4)).fun_add (((hasDerivAt_id' _).fun_pow 3).const_mul br)).fun_add (((hasDerivAt_id' _).fun_pow 5).const_mul gg)
  rw [hder.deriv]
  ring

end FieldAndPolarisationInAUniformly
